import Mathlib

/-!
# Precursor flux through transfer and surface reaction in series

A dilute precursor at fixed concentration cc is transported to a surface, where an irreversible first-order reaction with rate constant kk consumes it.

In the one-cell model, a reservoir feeds an interface cell of height ell with transfer coefficient tr. The cell concentration is ci at time zero, cst at time tt and css in the steady state.

In the film model, the precursor diffuses without reacting through a film of thickness wid with diffusion coefficient dd; z is the distance from the surface. The Damköhler number u is kk·wid/dd.

For three linear steps in series, b is 1/(RT), and the resistances are qᵢ·exp(b·eᵢ) with constant prefactors q1, q2, q3 and molar activation energies e1, e2, e3. Their sum is rsum, and the flux is cc divided by this sum.
-/

open Real

namespace PrecursorFluxThroughTransferAndSurface

/-- The exponential relaxation of the cell concentration from ci to css satisfies the cell balance: ell times its time derivative equals the transfer from the reservoir minus the consumption at the surface. -/
theorem exponential_relaxation_satisfies_cell_balance (tr cc kk tt ell ci css cst : ℝ) (htr : 0 < tr) (hcc : 0 < cc) (hkk : 0 < kk)
    (htt : 0 < tt) (hell : 0 < ell) (hci : 0 < ci) (ecss : css = cc / (1 + kk / tr))
    (ecst : cst = css + (ci - css) * exp ((-(tr + kk)) * tt / ell)) :
    ell * deriv (fun tt ↦ cc / (1 + kk / tr) + (ci - cc / (1 + kk / tr)) * exp ((-(tr + kk)) * tt / ell)) tt = tr * (cc - cst) - kk * cst := by
  subst ecst ecss
  have hder : HasDerivAt (fun tt ↦ cc / (1 + kk / tr) + (ci - cc / (1 + kk / tr)) * exp ((-(tr + kk)) * tt / ell)) _ tt :=
    ((((hasDerivAt_id' _).const_mul (-(tr + kk))).div_const ell).exp.const_mul (ci - cc / (1 + kk / tr))).const_add (cc / (1 + kk / tr))
  rw [hder.deriv]
  field_simp
  ring

/-- For the linear concentration profile with surface value cc/(1 + kk·wid/dd), the diffusive flux towards the surface equals cc divided by the sum of the surface resistance 1/kk and the film resistance wid/dd. -/
theorem diffusive_flux_of_linear_profile_eq_concentration_div_total_resistance (cc kk dd wid z : ℝ) (hcc : 0 < cc) (hkk : 0 < kk) (hdd : 0 < dd) (hwid : 0 < wid)
    (hz : 0 < z) :
    dd * deriv (fun z ↦ cc / (1 + kk * wid / dd) + (cc - cc / (1 + kk * wid / dd)) * z / wid) z = cc / (1 / kk + wid / dd) := by
  have hder : HasDerivAt (fun z ↦ cc / (1 + kk * wid / dd) + (cc - cc / (1 + kk * wid / dd)) * z / wid) _ z :=
    (((hasDerivAt_id' _).const_mul (cc - cc / (1 + kk * wid / dd))).div_const wid).const_add (cc / (1 + kk * wid / dd))
  rw [hder.deriv]
  field_simp
  ring

/-- For a positive Damköhler number u, the fraction u/(1 + u)² equals one quarter minus one quarter of the square of (1 − u)/(1 + u). -/
theorem damkohler_fraction_eq_quarter_sub_square (u : ℝ) (hu : 0 < u) :
    u / (1 + u) ^ 2 = 1 / 4 - ((1 - u) / (1 + u)) ^ 2 / 4 := by
  field_simp
  ring

/-- For three steps in series at fixed cc, the apparent activation energy, taken as the negative derivative of the logarithm of the flux with respect to b, is the mean of e1, e2 and e3 weighted by the resistances of the steps. -/
theorem apparent_activation_energy_eq_resistance_weighted_mean (b cc e1 e2 e3 q1 q2 q3 rsum : ℝ) (hb : 0 < b) (hcc : 0 < cc) (he1 : 0 < e1)
    (he2 : 0 < e2) (he3 : 0 < e3) (hq1 : 0 < q1) (hq2 : 0 < q2) (hq3 : 0 < q3)
    (ersum : rsum = q1 * exp (b * e1) + q2 * exp (b * e2) + q3 * exp (b * e3)) :
    -deriv (fun b ↦ log (cc / (q1 * exp (b * e1) + q2 * exp (b * e2) + q3 * exp (b * e3)))) b = (q1 * exp (b * e1) * e1 + q2 * exp (b * e2) * e2 + q3 * exp (b * e3) * e3) / rsum := by
  subst ersum
  have hder : HasDerivAt (fun b ↦ log (cc / (q1 * exp (b * e1) + q2 * exp (b * e2) + q3 * exp (b * e3)))) _ b :=
    ((hasDerivAt_const _ cc).fun_div (((((hasDerivAt_id' _).mul_const e1).exp.const_mul q1).fun_add (((hasDerivAt_id' _).mul_const e2).exp.const_mul q2)).fun_add (((hasDerivAt_id' _).mul_const e3).exp.const_mul q3)) (by positivity)).log (by positivity)
  rw [hder.deriv]
  field_simp
  ring

end PrecursorFluxThroughTransferAndSurface
